import Mathlib

/-!
# Hartree free energies of the ordered and disordered branches of a one-component ferromagnet

A ferromagnet is modelled by a one-component field φ on an fcc lattice, with local potential rφ²/2 + uφ⁴/4 and long-wave dispersion cq². In the Hartree approximation at temperature T, fluctuations have propagator kT/(τ+cq²); their variance is kept to first order in √τ.

The variable ss is s = √τ, and gs is the single coefficient g = 3ukT/(4π·c^(3/2)); both are positive. Let m = ⟨φ⟩, M = um² and t = r−r_c, where r_c is the value of r at which τ vanishes in the disordered state.

The premises are the variational free-energy density f, given up to a constant by

uf = tM/2 + M²/4 − g·s(t+3M)/6 + g²s²/12 + g·s³/18,

and its stationarity conditions s²+g·s = t+3M and m(t+M−g·s) = 0. Their solutions form an ordered branch (m ≠ 0) and a disordered branch (m = 0).
-/

open Real

namespace HartreeFreeEnergiesOfTheOrdered

/-- On the ordered branch, where M = s²/2 and t = g·s − s²/2, the free-energy density times u equals −s⁴/16 + 5g·s³/36 − g²s²/12. -/
theorem free_energy_on_ordered_branch (ss gs : ℝ) (hss : 0 < ss) (hgs : 0 < gs) :
    (gs * ss - ss ^ 2 / 2) * (ss ^ 2 / 2) / 2 + (ss ^ 2 / 2) ^ 2 / 4 - gs * ss * (gs * ss - ss ^ 2 / 2 + 3 * (ss ^ 2 / 2)) / 6 + gs ^ 2 * ss ^ 2 / 12 + gs * ss ^ 3 / 18 = (-ss ^ 4) / 16 + 5 * gs * ss ^ 3 / 36 - gs ^ 2 * ss ^ 2 / 12 := by
  ring

/-- On the disordered branch, where M = 0 and t = s² + g·s, the free-energy density times u equals −g·s³/9 − g²s²/12. -/
theorem free_energy_on_disordered_branch (ss gs : ℝ) (hss : 0 < ss) (hgs : 0 < gs) :
    (ss ^ 2 + gs * ss) * 0 / 2 + 0 ^ 2 / 4 - gs * ss * (ss ^ 2 + gs * ss + 3 * 0) / 6 + gs ^ 2 * ss ^ 2 / 12 + gs * ss ^ 3 / 18 = (-gs) * ss ^ 3 / 9 - gs ^ 2 * ss ^ 2 / 12 := by
  ring

end HartreeFreeEnergiesOfTheOrdered
